import Mathlib

/-!
# Penumbra and film thickness under a lift-off lip

Atoms fly straight from a uniform, cosine-law disc source of diameter Ds to a parallel floor, past an opaque lip covering x≥0 at height Hs. The disc lies at height Zs = Hs+Ls, centred at x=Xs. A floor point has x=xs, a source point x=ss. The reduced position us = 2·Ls·(xs+Hs·Xs/Ls)/(Hs·Ds) runs from −1 to 1 across the penumbra, where the disc is partly visible. The lip is thin, or extends upward by the thickness hs.

A floor point at lateral distance ds from the disc's centre sees the fraction p of its area. Source elements at lateral distance ρ have weight Zs²/(Zs²+ρ²)². The ratio of mean visible to mean hidden weight is q², that of largest to smallest weight kap². The film thickness relative to its unmasked value is F = q²p/(1+(q²−1)p).
-/

open Real

namespace PenumbraAndFilmThicknessUnderA

/-- The straight ray from the floor point xs to the source point ss crosses the plane of the lip at x = (xs·Ls + ss·Hs)/(Hs + Ls). -/
theorem ray_crossing_at_lip_plane (xs ss Hs Ls : ℝ) (hHs : 0 < Hs) (hLs : 0 < Ls) :
    xs + (ss - xs) * Hs / (Hs + Ls) = (xs * Ls + ss * Hs) / (Hs + Ls) := by
  field_simp
  ring

/-- The source coordinate −xs·Ls/Hs, which separates visible from hidden source points, equals Xs − Ds·us/2. -/
theorem visibility_limit_in_reduced_position (xs Xs Hs Ls Ds us : ℝ) (hHs : 0 < Hs) (hLs : 0 < Ls) (hDs : 0 < Ds)
    (eus : us = 2 * Ls * (xs + Hs * Xs / Ls) / (Hs * Ds)) :
    Xs - Ds * us / 2 = (-xs) * Ls / Hs := by
  subst eus
  field_simp
  ring

/-- The shoulder of the penumbra, at x = −Hs·Xs/Ls − Hs·Ds/(2·Ls), has the reduced position −1. -/
theorem reduced_position_of_shoulder_eq_neg_one (Xs Hs Ls Ds : ℝ) (hHs : 0 < Hs) (hLs : 0 < Ls) (hDs : 0 < Ds) :
    2 * Ls * ((-Hs) * Xs / Ls - Hs * Ds / (2 * Ls) + Hs * Xs / Ls) / (Hs * Ds) = -1 := by
  field_simp
  ring

/-- The toe of the penumbra, at x = Hs·(Ds/2 − Xs)/Ls, has the reduced position 1. -/
theorem reduced_position_of_toe_eq_one (Xs Hs Ls Ds : ℝ) (hHs : 0 < Hs) (hLs : 0 < Ls) (hDs : 0 < Ds) :
    2 * Ls * (Hs * (Ds / 2 - Xs) / Ls + Hs * Xs / Ls) / (Hs * Ds) = 1 := by
  field_simp
  ring

/-- At fixed q, the derivative of the thickness fraction F with respect to the visible area fraction p is q²/(1 + (q² − 1)p)². -/
theorem deriv_thickness_fraction_wrt_area_fraction (q p : ℝ) (hq : 0 < q) (hp : 0 < p) (hne : 1 + (q ^ 2 - 1) * p ≠ 0)
    (hne1 : (1 + (q ^ 2 - 1) * p) ^ 2 ≠ 0) :
    deriv (fun p ↦ q ^ 2 * p / (1 + (q ^ 2 - 1) * p)) p = q ^ 2 / (1 + (q ^ 2 - 1) * p) ^ 2 := by
  have hder : HasDerivAt (fun p ↦ q ^ 2 * p / (1 + (q ^ 2 - 1) * p)) _ p :=
    ((hasDerivAt_id' _).const_mul (q ^ 2)).fun_div (((hasDerivAt_id' _).const_mul (q ^ 2 - 1)).const_add 1) hne
  rw [hder.deriv]
  ring

/-- At fixed q, the derivative of F with respect to p equals 1 at p = 1/(1 + q). -/
theorem thickness_fraction_has_unit_slope (q : ℝ) (hq : 0 < q) (hne : 1 + (q ^ 2 - 1) * (1 / (1 + q)) ≠ 0) :
    deriv (fun p ↦ q ^ 2 * p / (1 + (q ^ 2 - 1) * p)) (1 / (1 + q)) = 1 := by
  have hder : HasDerivAt (fun p ↦ q ^ 2 * p / (1 + (q ^ 2 - 1) * p)) _ (1 / (1 + q)) :=
    ((hasDerivAt_id' _).const_mul (q ^ 2)).fun_div (((hasDerivAt_id' _).const_mul (q ^ 2 - 1)).const_add 1) (by positivity)
  rw [hder.deriv]
  grind

/-- At p = 1/(1 + q), the thickness fraction and the area fraction differ by F − p = (q − 1)/(q + 1). -/
theorem thickness_minus_area_fraction_at_unit_slope (q : ℝ) (hq : 0 < q) (hne : 1 + (q ^ 2 - 1) * (1 / (1 + q)) ≠ 0) :
    q ^ 2 * (1 / (1 + q)) / (1 + (q ^ 2 - 1) * (1 / (1 + q))) - 1 / (1 + q) = (q - 1) / (q + 1) := by
  grind

/-- For kap = (Zs² + (ds + Ds/2)²)/(Zs² + (ds − Ds/2)²), its form when ds ≥ Ds/2, the ratio (kap − 1)/(kap + 1) equals ds·Ds/(Zs² + ds² + Ds²/4). -/
theorem kappa_ratio_in_source_geometry (Ds Zs ds kap : ℝ) (hDs : 0 < Ds) (hZs : 0 < Zs) (hds : 0 < ds)
    (hne : Zs ^ 2 + (ds - Ds / 2) ^ 2 ≠ 0) (hne1 : kap + 1 ≠ 0)
    (ekap : kap = (Zs ^ 2 + (ds + Ds / 2) ^ 2) / (Zs ^ 2 + (ds - Ds / 2) ^ 2)) :
    (kap - 1) / (kap + 1) = ds * Ds / (Zs ^ 2 + ds ^ 2 + Ds ^ 2 / 4) := by
  subst ekap
  field_simp
  ring

/-- The straight ray from the floor point xs to the source point ss crosses the plane of the top of a thick lip, at height Hs + hs, at x = (xs·(Ls − hs) + ss·(Hs + hs))/(Hs + Ls). -/
theorem ray_crossing_at_top_of_thick_lip (xs ss Hs Ls hs : ℝ) (hHs : 0 < Hs) (hLs : 0 < Ls) (hhs : 0 < hs) :
    xs + (ss - xs) * (Hs + hs) / (Hs + Ls) = (xs * (Ls - hs) + ss * (Hs + hs)) / (Hs + Ls) := by
  field_simp
  ring

end PenumbraAndFilmThicknessUnderA
